import Mathlib

/-!
# Acoustic scattering in an ellipsoidal valley: a derivative with respect to the direction cosine, and isotropic elastic constants

Electrons in an ellipsoidal conduction-band valley scatter elastically from acoustic phonons. The wave vectors are scaled so that the energy surface becomes a sphere. x is the direction cosine, relative to the valley axis, of the change in scaled wave vector, and bs = m∥/m⊥ − 1, where m∥ and m⊥ are the effective masses along and across the axis, with m∥ > m⊥.

For the phonons, a cubic crystal with stiffnesses s11 = C₁₁, s12 = C₁₂ and s44 = C₄₄ is replaced by an isotropic medium with the same invariants ∑ᵢⱼ Cᵢᵢⱼⱼ and ∑ᵢⱼ Cᵢⱼᵢⱼ. Its Lamé constants are λ = (s11 + 4·s12 − 2·s44)/5 and the shear modulus c_T = (s11 − s12 + 3·s44)/5.
-/

open Real

namespace AcousticScatteringInAnEllipsoidalValley

/-- The derivative of x/(1 + bs·x²) with respect to the direction cosine x is 2/(1 + bs·x²)² − 1/(1 + bs·x²). -/
theorem deriv_direction_cosine_div_one_add_mul_sq (x bs : ℝ) (hx : 0 < x) (hbs : 0 < bs) :
    deriv (fun x ↦ x / (1 + bs * x ^ 2)) x = 2 / (1 + bs * x ^ 2) ^ 2 - 1 / (1 + bs * x ^ 2) := by
  have hder : HasDerivAt (fun x ↦ x / (1 + bs * x ^ 2)) _ x :=
    (hasDerivAt_id' _).fun_div ((((hasDerivAt_id' _).fun_pow 2).const_mul bs).const_add 1) (by positivity)
  rw [hder.deriv]
  field_simp
  ring

/-- With the given λ and c_T, the invariant ∑ᵢⱼ Cᵢᵢⱼⱼ of the isotropic medium, 9λ + 6c_T, equals that of the cubic crystal, 3·s11 + 6·s12. -/
theorem isotropic_medium_matches_invariant_iijj (s11 s12 s44 : ℝ) (hs11 : 0 < s11) (hs12 : 0 < s12) (hs44 : 0 < s44) :
    9 * (s11 + 4 * s12 - 2 * s44) / 5 + 6 * (s11 - s12 + 3 * s44) / 5 = 3 * s11 + 6 * s12 := by
  ring

/-- With the given λ and c_T, the invariant ∑ᵢⱼ Cᵢⱼᵢⱼ of the isotropic medium, 3λ + 12c_T, equals that of the cubic crystal, 3·s11 + 6·s44. -/
theorem isotropic_medium_matches_invariant_ijij (s11 s12 s44 : ℝ) (hs11 : 0 < s11) (hs12 : 0 < s12) (hs44 : 0 < s44) :
    3 * (s11 + 4 * s12 - 2 * s44) / 5 + 12 * (s11 - s12 + 3 * s44) / 5 = 3 * s11 + 6 * s44 := by
  ring

/-- The longitudinal modulus λ + 2c_T of the isotropic medium equals (3·s11 + 2·s12 + 4·s44)/5. -/
theorem longitudinal_modulus_from_cubic_stiffnesses (s11 s12 s44 : ℝ) (hs11 : 0 < s11) (hs12 : 0 < s12) (hs44 : 0 < s44) :
    (s11 + 4 * s12 - 2 * s44) / 5 + 2 * (s11 - s12 + 3 * s44) / 5 = (3 * s11 + 2 * s12 + 4 * s44) / 5 := by
  ring

end AcousticScatteringInAnEllipsoidalValley
